import Mathlib

/-!
# Hydrogen permeation against a back pressure: two identities for the square-root bound

Hydrogen permeates a plane metal wall in a steady isothermal state, from partial pressure p to back pressure p₂ ≤ p. Atoms diffuse by Fick's law. Each face takes them up at k_d times the adjacent pressure and releases them at k_r times the squared concentration beneath it. With ε = p₂/p, atom flux j in units of k_d·p and concentrations in units of √(k_d·p/k_r), the face balances give v² = 1−j (inner concentration) and u² = j+ε (outer concentration). Subscript 0 marks p₂ = 0, so j₀ = 1−v₀² = u₀².

In the theorems, s is √ε, while a is v₀ in the first and u₀ in the second. Both identities concern the trial flux jₜ = (1−s)j₀. They are algebraic steps toward showing that back pressure lowers the flux by at most the fraction √ε.
-/

open Real

namespace HydrogenPermeationAgainstABackPressure

/-- With a = v₀, the squared scaled inner-face concentration at the trial flux, 1 − jₜ = 1 − (1 − s)(1 − a²), minus the square of s + (1 − s)a equals s(1 − s)(1 − a)². -/
theorem inner_face_square_difference_at_trial_flux (s a : ℝ) (hs : 0 < s) (ha : 0 < a) :
    1 - (1 - s) * (1 - a ^ 2) - (s + (1 - s) * a) ^ 2 = s * (1 - s) * (1 - a) ^ 2 := by
  ring

/-- With a = u₀, the square of s + (1 − s)a minus the squared scaled outer-face concentration at the trial flux, jₜ + ε = (1 − s)a² + s², equals s(1 − s)a(2 − a). -/
theorem outer_face_square_difference_at_trial_flux (s a : ℝ) (hs : 0 < s) (ha : 0 < a) :
    (s + (1 - s) * a) ^ 2 - ((1 - s) * a ^ 2 + s ^ 2) = s * (1 - s) * a * (2 - a) := by
  ring

end HydrogenPermeationAgainstABackPressure
